import Mathlib

/-!
# Nodal average formula for the energy of the hydrogenic 2p state

For a real bound eigenfunction Ψ, under suitable regularity and integrability conditions, the energy in atomic units is a node term plus a potential term: E = (∫|∇Ψ| dS)/(∫|Ψ| d³x) + (∫V|Ψ| d³x)/(∫|Ψ| d³x). The surface integral runs over the node Ψ = 0, and the volume integrals run over all space.

Here one electron moves around a fixed nucleus of charge Z > 0, so V = −Z/r. Its 2p state Ψ = z·exp(−Zr/2) has the plane z = 0 as its node and the eigenvalue −Z²/8. The following values are taken as given: the node integral ∫|∇Ψ| dS = 8π/Z², the amplitude integral ∫|Ψ| d³x = 192π/Z⁴, and the potential integral ∫V|Ψ| d³x = −32π/Z². The theorems verify the algebra that combines these values into the eigenvalue.
-/

open Real

namespace NodalAverageFormulaForTheEnergy

/-- The node integral 8π/Z² divided by the amplitude integral 192π/Z⁴ gives the node term Z²/24. -/
theorem node_term_of_2p_state (Z : ℝ) (hZ : 0 < Z) :
    8 * π / Z ^ 2 / (192 * π / Z ^ 4) = Z ^ 2 / 24 := by
  field_simp
  ring

/-- The potential integral −32π/Z² divided by the amplitude integral 192π/Z⁴ gives the potential term −Z²/6. -/
theorem potential_term_of_2p_state (Z : ℝ) (hZ : 0 < Z) :
    (-32) * π / Z ^ 2 / (192 * π / Z ^ 4) = (-Z ^ 2) / 6 := by
  field_simp
  ring

/-- The node term Z²/24 and the potential term −Z²/6 add up to −Z²/8, the energy of the 2p state. -/
theorem node_and_potential_terms_sum_to_2p_energy (Z : ℝ) (hZ : 0 < Z) :
    Z ^ 2 / 24 - Z ^ 2 / 6 = (-Z ^ 2) / 8 := by
  ring

end NodalAverageFormulaForTheEnergy
